import Mathlib

/-!
# Kink statistics on a solid-on-solid step edge

A crystal step, such as a model S_A step on Si(001), is described as a free edge without overhangs, in equilibrium with its terrace. An integer jump n in edge position between neighbouring columns costs energy |n|ε, with ε > 0, and the jumps are independent. At temperature T, b = ε/(k_B T) is the reduced kink energy and q = exp(−b) is the Boltzmann factor of a unit kink, so 0 < q < 1.

A jump n has weight q^|n|, and the single-site partition sum is z = (1 + q)/(1 − q). The fraction of kinked sites (n ≠ 0) is 2q/(1 + q). Applying q·d/dq to z once gives 2q/(1 − q)², the sum of the weights multiplied by |n|. Applying it again gives the sum of the weights multiplied by n², which equals z⟨n²⟩.
-/

open Real

namespace KinkStatisticsOnASolidOn

/-- For reduced kink energy b > 0, the fraction of kinked sites 2·exp(−b)/(1 + exp(−b)) equals 2/(exp(b) + 1). -/
theorem kinked_fraction_in_terms_of_reduced_kink_energy (b : ℝ) (hb : 0 < b) :
    2 * exp (-b) / (1 + exp (-b)) = 2 / (exp b + 1) := by
  simp only [Real.exp_add, Real.exp_sub, Real.exp_neg]
  field_simp

/-- For q > 0 and q ≠ 1, applying q·d/dq to 2q/(1 − q)², the closed form of the depth-weighted single-site sum, gives 2q(1 + q)/(1 − q)³. -/
theorem q_times_derivative_of_depth_weighted_sum (q : ℝ) (hq : 0 < q) (hne : (1 - q) ^ 2 ≠ 0) (hne1 : (1 - q) ^ 3 ≠ 0) :
    q * deriv (fun q ↦ 2 * q / (1 - q) ^ 2) q = 2 * q * (1 + q) / (1 - q) ^ 3 := by
  have hder : HasDerivAt (fun q ↦ 2 * q / (1 - q) ^ 2) _ q :=
    ((hasDerivAt_id' _).const_mul 2).fun_div (((hasDerivAt_id' _).const_sub 1).fun_pow 2) hne
  rw [hder.deriv]
  grind

end KinkStatisticsOnASolidOn
